import Mathlib

/-!
# Linear response of the antibonding occupation in minimal-basis H₂

Consider a gerade singlet of H₂ at fixed nuclear distance, in atomic units, with bonding and antibonding orbitals g and u built from two 1s orbitals. The configurations g² and u² have coupling K = w_gguu and splitting D = 2(h_uu − h_gg) + w_uuuu − w_gggg, where h is the one-electron Hamiltonian and w denotes electron repulsion integrals. Both K and D are taken positive. Om is the excitation energy Ω = √(D² + 4K²).

A gerade one-body perturbation v of frequency ω adds f = 2(v_uu − v_gg) to D and changes the occupation per spin of u by δn. The linear response about the ground state, taken as a premise, is χ(ω) = δn/f = −2K²/[Ω(Ω² − ω²)]. The static response, chi0, is χ₀ = −2K²/Ω³, and y = ω/Ω is the reduced frequency.
-/

open Real

namespace LinearResponseOfTheAntibondingOccupation

/-- At ω = 0, the occupation response −2K²/[Ω(Ω² − ω²)] equals the static response χ₀ = −2K²/Ω³. -/
theorem response_at_zero_frequency_eq_static_response (D K Om chi0 : ℝ) (hD : 0 < D) (hK : 0 < K)
    (hne : √(D ^ 2 + 4 * K ^ 2) * ((√(D ^ 2 + 4 * K ^ 2)) ^ 2 - 0 ^ 2) ≠ 0)
    (eOm : Om = √(D ^ 2 + 4 * K ^ 2)) (echi0 : chi0 = (-2) * K ^ 2 / Om ^ 3) :
    (-2) * K ^ 2 / (√(D ^ 2 + 4 * K ^ 2) * ((√(D ^ 2 + 4 * K ^ 2)) ^ 2 - 0 ^ 2)) = chi0 := by
  subst echi0 eOm
  ring

/-- At frequency ω = yΩ, with y > 0 and away from the resonance y = 1, the ratio of the occupation response to its static value is χ(ω)/χ₀ = 1/(1 − y²). -/
theorem ratio_of_dynamic_to_static_response (D K y Om : ℝ) (hD : 0 < D) (hK : 0 < K) (hy : 0 < y)
    (hne : (-2) * K ^ 2 / (√(D ^ 2 + 4 * K ^ 2)) ^ 3 ≠ 0)
    (hne1 : √(D ^ 2 + 4 * K ^ 2) * ((√(D ^ 2 + 4 * K ^ 2)) ^ 2 - (y * Om) ^ 2) ≠ 0)
    (hne2 : 1 - y ^ 2 ≠ 0) (eOm : Om = √(D ^ 2 + 4 * K ^ 2)) :
    (-2) * K ^ 2 / (√(D ^ 2 + 4 * K ^ 2) * ((√(D ^ 2 + 4 * K ^ 2)) ^ 2 - (y * Om) ^ 2)) / ((-2) * K ^ 2 / (√(D ^ 2 + 4 * K ^ 2)) ^ 3) = 1 / (1 - y ^ 2) := by
  subst eOm
  field_simp

end LinearResponseOfTheAntibondingOccupation
